import Mathlib

/-!
# Weak absorption and the mean bleaching of a resist under standing waves

A resist film of thickness d, holding whole standing-wave periods, lies under an index-matched medium on a substrate with real reflection amplitude r (its magnitude in the last two theorems). At height z, with wavenumber k and t = 2kz, normally incident light of unit intensity gives f = 1 + r² + 2r cos t without absorption. At scaled dose x (rate constant times dose), bleaching then leaves the inhibitor fraction M₀ = exp(−xf).

The absorption coefficient α₀ = Aa·M₀ + B, with bleachable and fixed parts, is treated to first order; bx = Bx. With ⟨·⟩ the thickness mean, ma = ⟨M₀⟩ and mb = −⟨M₀ cos t⟩. Integrating ma, mb and α₀ over scaled dose from 0 to x gives ja, jb and a. The theorems are algebraic steps concerning Δ, the first-order correction to the mean inhibitor fraction.
-/

open Real

namespace WeakAbsorptionAndTheMeanBleaching

/-- For an absorber at phase t > 0, the weight r(2r + (1 + r²) cos t) of the loss in reflected power and the weight (1 − r²)(1 + r cos t) of the loss in power entering the substrate add up to the local intensity f. -/
theorem reflection_and_transmission_loss_weights_sum_to_intensity (t r : ℝ) (ht : 0 < t) :
    r * (2 * r + (1 + r ^ 2) * cos t) + (1 - r ^ 2) * (1 + r * cos t) = 1 + r ^ 2 + 2 * r * cos t := by
  ring

/-- The expression for 2Δ/d, namely ⟨M₀f⟩⟨a(1 + r cos t)⟩ + ⟨M₀(r + cos t)⟩⟨a(2r + (1 + r²) cos t)⟩ with its means written out in ma, mb, ja and jb, equals G₀(bx + Aa·ja) − G₁·Aa·jb. Here G₀ = (1 + 3r²)ma − 4r·mb and G₁ = 2r(1 + r²)ma − (1 + 3r²)mb. -/
theorem mean_inhibitor_correction_collected_form (r Aa ma mb ja jb bx : ℝ) :
    ((1 + r ^ 2) * ma - 2 * r * mb) * (bx + Aa * ja - r * Aa * jb) + (r * ma - mb) * (2 * r * (bx + Aa * ja) - (1 + r ^ 2) * Aa * jb) = ((1 + 3 * r ^ 2) * ma - 4 * r * mb) * (bx + Aa * ja) - (2 * r * (1 + r ^ 2) * ma - (1 + 3 * r ^ 2) * mb) * Aa * jb := by
  ring

/-- With r the magnitude of the reflection amplitude, 1 + 3r² − 4r, the expression for the high-dose limit of G₀/ma, factors as (1 − r)(1 − 3r). -/
theorem high_dose_uniform_absorption_coefficient_factors (r : ℝ) :
    1 + 3 * r ^ 2 - 4 * r = (1 - r) * (1 - 3 * r) := by
  ring

/-- With r the magnitude of the reflection amplitude, (1 − r)² − (1 − r²)/2 equals (1 − r)(1 − 3r)/2. This is the expression for the first-order intensity loss averaged over the standing-wave minima, in units of α₀d, for constant α₀. -/
theorem mean_intensity_loss_at_minima_factors (r : ℝ) :
    (1 - r) ^ 2 - (1 - r ^ 2) / 2 = (1 - r) * (1 - 3 * r) / 2 := by
  ring

end WeakAbsorptionAndTheMeanBleaching
